import Mathlib

/-!
# Oxygen atom density in a recombining tube flow

Oxygen atoms flow steadily through a tube, with the same constant axial velocity everywhere and no axial diffusion. Temperature and pressure are constant, and no atoms are produced in the tube. One mean atom density n describes each cross-section. Per unit gas volume and time, the wall removes a·n atoms and the reaction O + O + M → O₂ + M removes b·n² atoms. Here a is the wall loss rate constant, and b is twice the product of the total particle density and the rate constant for reaction events, since each event removes two atoms. The time t is what the gas has spent in the tube since the inlet, n0 is the atom density at the inlet, and nsol is the atom density at time t given by the explicit formula n0·exp(−a·t) / (1 + (b·n0/a)·(1 − exp(−a·t))).
-/

open Real

namespace OxygenAtomDensityInARecombining

/-- For t > 0, the time derivative of the explicit atom density equals −a·nsol − b·nsol², the combined rate of change from wall loss and volume recombination. -/
theorem atom_density_satisfies_loss_equation (a b t n0 nsol : ℝ) (ha : 0 < a) (hb : 0 < b) (ht : 0 < t) (hn0 : 0 < n0)
    (hne : 1 + b * n0 / a * (1 - exp ((-a) * t)) ≠ 0)
    (ensol : nsol = n0 * exp ((-a) * t) / (1 + b * n0 / a * (1 - exp ((-a) * t)))) :
    deriv (fun t ↦ n0 * exp ((-a) * t) / (1 + b * n0 / a * (1 - exp ((-a) * t)))) t = (-a) * nsol - b * nsol ^ 2 := by
  subst ensol
  have hder : HasDerivAt (fun t ↦ n0 * exp ((-a) * t) / (1 + b * n0 / a * (1 - exp ((-a) * t)))) _ t :=
    (((hasDerivAt_id' _).const_mul (-a)).exp.const_mul n0).fun_div (((((hasDerivAt_id' _).const_mul (-a)).exp.const_sub 1).const_mul (b * n0 / a)).const_add 1) hne
  rw [hder.deriv]
  field_simp

/-- At time zero, the explicit formula for the atom density gives the inlet density n0. -/
theorem atom_density_at_inlet (a b n0 : ℝ) (ha : 0 < a) (hb : 0 < b) (hn0 : 0 < n0)
    (hne : 1 + b * n0 / a * (1 - exp ((-a) * 0)) ≠ 0) :
    n0 * exp ((-a) * 0) / (1 + b * n0 / a * (1 - exp ((-a) * 0))) = n0 := by
  norm_num

end OxygenAtomDensityInARecombining
